import Mathlib

/-!
# Axial stress and end traction for a via with misfit strain

A cylindrical via is perfectly bonded in a solid and ends flush with its free surface. Both are linear elastic and isotropic, with the same Young's modulus Y and Poisson ratio nu. The Lamé constants are G = Y/(2(1+nu)), the shear modulus, and lam = Y·nu/((1+nu)(1−2nu)). The via has a uniform, isotropic linear misfit strain em relative to the solid. Tensile stress is positive.

Deep below the surface the state is plane strain. Inside the via the radial displacement at distance r from the axis is A1·r, with A1 = (1+nu)·em/(2(1−nu)) taken as given. The quantity t = Y·em/(1−nu) is the normal traction added on the via's end to make the surface free. The theorems are algebraic identities between these quantities, stated for positive em, Y and nu, with nu different from 1/2 and 1.
-/

open Real

namespace AxialStressAndEndTractionFor

/-- The axial stress inside the via deep below the surface, given by Hooke's law as 2·lam·A1 − (3·lam + 2G)·em, equals −t = −Y·em/(1−nu). -/
theorem deep_axial_stress_eq_neg_end_traction (em Y nu A1 G lam t : ℝ) (hem : 0 < em) (hY : 0 < Y) (hnu : 0 < nu)
    (hne : 2 * (1 - nu) ≠ 0) (hne1 : (1 + nu) * (1 - 2 * nu) ≠ 0) (hne2 : 1 - nu ≠ 0)
    (eA1 : A1 = (1 + nu) * em / (2 * (1 - nu))) (eG : G = Y / (2 * (1 + nu)))
    (elam : lam = Y * nu / ((1 + nu) * (1 - 2 * nu))) (et : t = Y * em / (1 - nu)) :
    2 * lam * A1 - (3 * lam + 2 * G) * em = -t := by
  subst et elam eG eA1
  grind

/-- The end traction t multiplied by (lam + 2G)/(2G) equals (3·lam + 2G)·em, the misfit term that is subtracted from the normal stresses in Hooke's law for the via. -/
theorem scaled_end_traction_eq_misfit_stress_term (em Y nu G lam t : ℝ) (hem : 0 < em) (hY : 0 < Y) (hnu : 0 < nu)
    (hne : (1 + nu) * (1 - 2 * nu) ≠ 0) (hne1 : 1 - nu ≠ 0) (eG : G = Y / (2 * (1 + nu)))
    (elam : lam = Y * nu / ((1 + nu) * (1 - 2 * nu))) (et : t = Y * em / (1 - nu)) :
    (lam + 2 * G) * t / (2 * G) = (3 * lam + 2 * G) * em := by
  subst et elam eG
  grind

end AxialStressAndEndTractionFor
